import Mathlib

/-!
# Dishing and dielectric erosion in polishing a tungsten plug array

A cleared tungsten plug array in a wide dielectric field is polished. Plugs fill area fraction f; a and b are the dielectric and tungsten blanket removal rates at nominal pressure, taken as 1. Rates are proportional to local pressure (Preston's law), and the field stays at pressure 1. Dishing D is the tungsten's depth below the adjacent dielectric. The dielectric pressure exceeds the tungsten pressure by D/d, with d a constant pad length. S is the weighted rate (1−f)b + fa.

At constant load, the array's mean pressure is 1, the dishing relaxation time is τ = d/S, and the steady dishing is Dₛₛ = (b−a)τ. With linear unloading, both pressures fall by Y/h, where Y is the array's area-averaged recess below the field and h the recess at which it would carry no load.
-/

open Real

namespace DishingAndDielectricErosionInPolishing

/-- The tungsten pressure 1 − (1−f)D/d and the dielectric pressure 1 + fD/d have area-weighted mean 1, the nominal pressure. -/
theorem pressures_satisfy_constant_load_balance (f d D : ℝ) (hf : 0 < f) (hd : 0 < d) (hD : 0 < D) :
    f * (1 - (1 - f) * D / d) + (1 - f) * (1 + f * D / d) = 1 := by
  ring

/-- At constant load, the tungsten removal rate minus the dielectric removal rate equals b − a − DS/d. -/
theorem dishing_rate_at_constant_load (f a b d D S : ℝ) (hf : 0 < f) (ha : 0 < a) (hb : 0 < b) (hd : 0 < d) (hD : 0 < D)
    (eS : S = (1 - f) * b + f * a) :
    b * (1 - (1 - f) * D / d) - a * (1 + f * D / d) = b - a - D * S / d := by
  subst eS
  ring

/-- At constant load and steady dishing, where D/d = (b−a)/S, the dielectric removal rate in the array equals ab/S. -/
theorem dielectric_rate_at_steady_dishing (f a b S : ℝ) (hf : 0 < f) (ha : 0 < a) (hb : 0 < b) (hne : S ≠ 0)
    (eS : S = (1 - f) * b + f * a) :
    a * (1 + f * (b - a) / S) = a * b / S := by
  subst eS
  grind

/-- With Δ = ab/S − a, the quantity fDₛₛ − Δτ, which is the coefficient of 1 − exp(−t/τ) in the constant-load recess after polishing time t, equals f(1−f)Dₛₛ²/d. -/
theorem recess_transient_amplitude_identity (f a b d S : ℝ) (hf : 0 < f) (ha : 0 < a) (hb : 0 < b) (hd : 0 < d) (hne : S ≠ 0)
    (eS : S = (1 - f) * b + f * a) :
    f * (b - a) * d / S - (a * b / S - a) * d / S = f * (1 - f) * ((b - a) * d / S) ^ 2 / d := by
  subst eS
  grind

/-- The coefficient fa(b−a)/S equals ab/S − a, the excess of the array's steady dielectric rate at constant load over the field rate. -/
theorem steady_excess_erosion_rate_identity (f a b S : ℝ) (hf : 0 < f) (ha : 0 < a) (hb : 0 < b) (hne : S ≠ 0)
    (eS : S = (1 - f) * b + f * a) :
    f * a * (b - a) / S = a * b / S - a := by
  subst eS
  grind

/-- With linear unloading, at D/d = 1 − a/b and Y/h = f(1 − a/b), the tungsten removal rate b(1 − Y/h − (1−f)D/d) equals the field rate a. -/
theorem unloaded_tungsten_rate_equals_field_rate (f a b : ℝ) (hf : 0 < f) (ha : 0 < a) (hb : 0 < b) :
    b * (1 - f * (1 - a / b) - (1 - f) * (1 - a / b)) = a := by
  field_simp
  ring

/-- With linear unloading, at D/d = 1 − a/b and Y/h = f(1 − a/b), the array's dielectric removal rate a(1 − Y/h + fD/d) equals the field rate a. -/
theorem unloaded_dielectric_rate_equals_field_rate (f a b : ℝ) (hf : 0 < f) (ha : 0 < a) (hb : 0 < b) :
    a * (1 - f * (1 - a / b) + f * (1 - a / b)) = a := by
  ring

end DishingAndDielectricErosionInPolishing
